import Mathlib

/-!
# Vacancies in a dilute alloy: the Lomer equation

A crystal of solvent atoms and dilute substitutional solutes contains dilute vacancies that do not interact with each other. A vacancy binds solutes only on its z nearest-neighbour sites. The solute fraction c is the number of solutes divided by the number of all atoms. With k_B the Boltzmann constant and T the temperature, x = exp(−G_F/(k_B T)), where G_F is the free energy of forming a vacancy without solute neighbours, and b = exp(G_B/(k_B T)), where G_B is the binding free energy of a solute and a neighbouring vacancy, positive for attraction. If the solutes are mobile and in full equilibrium, the vacancy concentration to first order in c is x(1 − zc + zcb), the Lomer equation. For comparison, solutes can be held at fixed sites with separate neighbour shells, while atoms removed from the interior are added to pure solvent at the surface.
-/

open Real

namespace VacanciesInADiluteAlloyThe

/-- The vacancy concentration for fixed solutes, summed over solvent sites away from solutes and solvent sites next to one, equals the Lomer expression minus xc. -/
theorem fixed_solute_count_eq_lomer_sub (c b x z : ℝ) (hc : 0 < c) (hb : 0 < b) (hx : 0 < x) (hz : 0 < z) :
    x * (1 - c - z * c) + x * b * z * c = x * (1 - z * c + z * c * b) - x * c := by
  ring

/-- For twelve nearest neighbours and additive binding free energies, the mean binding factor (1 − c + cb)¹² has the derivative −12 + 12b with respect to the solute fraction c at c = 0. -/
theorem deriv_additive_binding_factor_at_zero (b : ℝ) (hb : 0 < b) :
    deriv (fun c ↦ (1 - c + c * b) ^ 12) 0 = (-12) + 12 * b := by
  have hder : HasDerivAt (fun c ↦ (1 - c + c * b) ^ 12) _ 0 :=
    (((hasDerivAt_id' _).const_sub 1).fun_add ((hasDerivAt_id' _).mul_const b)).fun_pow 12
  rw [hder.deriv]
  ring

end VacanciesInADiluteAlloyThe
